import Mathlib

/-!
# Displaced oscillators in electron capture: curve crossing and mean of the overlap weights

An electron is captured at a deep level in a semiconductor, coupled to one harmonic vibrational mode of angular frequency ω. The mode has the same frequency before and after capture, but its minimum moves from x = 0 to x = −√(2s), where x is the dimensionless coordinate and s the Huang–Rhys factor. The electronic energy released, measured between the two minima and divided by ħω, is p. The thermal occupation of the mode before capture is nb.

The squared overlaps of initial and final vibrational states, thermally averaged over the initial states, give a weight W(m) to each change m in phonon number. All m are included here, without the condition of energy conservation. The function of z that is differentiated is the logarithm of the sum of W(m) exp(m z) over m.
-/

open Real

namespace DisplacedOscillatorsInElectronCaptureCurve

/-- At the coordinate x = (p − s)/√(2s), the initial energy curve x²/2 + p and the final energy curve (x + √(2s))²/2 have the same value, in units of ħω. -/
theorem energy_curves_meet_at_crossing_coordinate (s p : ℝ) (hs : 0 < s) (hp : 0 < p) :
    ((p - s) / √(2 * s)) ^ 2 / 2 + p = ((p - s) / √(2 * s) + √(2 * s)) ^ 2 / 2 := by
  field_simp
  rw [Real.sq_sqrt (by positivity)]
  ring

/-- The logarithm of the generating function of the overlap weights has derivative s at z = 0. The mean change in phonon number under these weights is thus the Huang–Rhys factor, whatever the thermal occupation nb > 0. -/
theorem overlap_weighted_mean_phonon_change_eq_huang_rhys (s nb : ℝ) (hs : 0 < s) (hnb : 0 < nb) :
    deriv (fun z ↦ s * ((nb + 1) * exp z + nb * exp (-z) - (2 * nb + 1))) 0 = s := by
  have hder : HasDerivAt (fun z ↦ s * ((nb + 1) * exp z + nb * exp (-z) - (2 * nb + 1))) _ 0 :=
    ((((hasDerivAt_id' _).exp.const_mul (nb + 1)).fun_add ((hasDerivAt_id' _).fun_neg.exp.const_mul nb)).sub_const (2 * nb + 1)).const_mul s
  rw [hder.deriv]
  norm_num

end DisplacedOscillatorsInElectronCaptureCurve
